import Mathlib

/-!
# Shifts of lanthanide 4f levels in a charged-shell model of a crystal

A lanthanide ion of charge +w·e in a crystal is modelled as sitting at the centre of a fixed, uniform shell of charge −w·e and radius y. The shell raises the ion's 4f level by the shift w·e²/(4πε₀·y).

For europium, u is the Eu²⁺ level minus the Eu³⁺ level in the crystal, and u0 is the same difference for free ions. The Eu³⁺ shift divided by the Eu²⁺ shift is assumed to be 1 + p − q·u, with constants p and q. The Eu²⁺ shift is then (u0 − u)/(p − q·u).

When europium is compared with another lanthanide of the same charge, y is the europium shell radius, d the europium shift, and y − t the other ion's shell radius.

K is e²/(4πε₀) in the first theorem and w·e²/(4πε₀) in the last three.
-/

open Real

namespace ShiftsOfLanthanideFLevelsIn

/-- The ion's energy in the potential of the shell after losing one electron, −(w + 1)·w·K/y, minus its energy there before, −w²·K/y, is −w·K/y. -/
theorem ion_shell_energy_change_on_electron_removal (K y w : ℝ) (hK : 0 < K) (hy : 0 < y) (hw : 0 < w) :
    (-(w + 1)) * w * K / y + w ^ 2 * K / y = (-w) * K / y := by
  ring

/-- The derivative of the Eu²⁺ shift with respect to u is −(p − q·u0)/(p − q·u)². -/
theorem deriv_eu2_shift_wrt_level_difference (u u0 p q : ℝ) (hu : 0 < u) (hu0 : 0 < u0) (hp : 0 < p) (hq : 0 < q)
    (hne : p - q * u ≠ 0) (hne1 : (p - q * u) ^ 2 ≠ 0) :
    deriv (fun u ↦ (u0 - u) / (p - q * u)) u = (-(p - q * u0)) / (p - q * u) ^ 2 := by
  have hder : HasDerivAt (fun u ↦ (u0 - u) / (p - q * u)) _ u :=
    ((hasDerivAt_id' _).const_sub u0).fun_div (((hasDerivAt_id' _).const_mul q).const_sub p) hne
  rw [hder.deriv]
  ring

/-- Inserting the Eu²⁺ shift (u0 − u)/(p − q·u) for D in (u0 − p·D)/(1 − q·D) gives back u. -/
theorem level_difference_recovered_from_eu2_shift (u u0 p q : ℝ) (hu : 0 < u) (hu0 : 0 < u0) (hp : 0 < p) (hq : 0 < q)
    (hne : 1 - q * ((u0 - u) / (p - q * u)) ≠ 0) (hne1 : p - q * u ≠ 0) :
    (u0 - p * ((u0 - u) / (p - q * u))) / (1 - q * ((u0 - u) / (p - q * u))) = u := by
  grind

/-- The other lanthanide's shift minus the europium shift d is t·d²/(K − t·d). -/
theorem other_lanthanide_shift_minus_europium_shift (d t K : ℝ) (hd : 0 < d) (ht : 0 < t) (hK : 0 < K) (hne : K / d - t ≠ 0)
    (hne1 : K - t * d ≠ 0) :
    K / (K / d - t) - d = t * d ^ 2 / (K - t * d) := by
  grind

/-- The other lanthanide's shift minus the europium shift d has, at fixed t and K, the derivative 1/(1 − t·d/K)² − 1 with respect to d. -/
theorem deriv_other_shift_minus_europium_shift_wrt_europium_shift (d t K : ℝ) (hd : 0 < d) (ht : 0 < t) (hK : 0 < K) (hne : K / d - t ≠ 0)
    (hne1 : (1 - t * d / K) ^ 2 ≠ 0) :
    deriv (fun d ↦ K / (K / d - t) - d) d = 1 / (1 - t * d / K) ^ 2 - 1 := by
  have hder : HasDerivAt (fun d ↦ K / (K / d - t) - d) _ d :=
    ((hasDerivAt_const _ K).fun_div (((hasDerivAt_const _ K).fun_div (hasDerivAt_id' _) (by positivity)).sub_const t) hne).fun_sub (hasDerivAt_id' _)
  rw [hder.deriv]
  field_simp
  ring

/-- At fixed europium shell radius y, the derivative of the other lanthanide's shift with respect to t is K/(y − t)². -/
theorem deriv_other_lanthanide_shift_wrt_radius_difference (t K y : ℝ) (ht : 0 < t) (hK : 0 < K) (hy : 0 < y) (hne : y - t ≠ 0)
    (hne1 : (y - t) ^ 2 ≠ 0) :
    deriv (fun t ↦ K / (y - t)) t = K / (y - t) ^ 2 := by
  have hder : HasDerivAt (fun t ↦ K / (y - t)) _ t :=
    (hasDerivAt_const _ K).fun_div ((hasDerivAt_id' _).const_sub y) hne
  rw [hder.deriv]
  ring

end ShiftsOfLanthanideFLevelsIn
